import Mathlib

/-!
# Source-line bounce of conducting memory strings

In a memory page, nn identical conducting strings share a source node, which is connected to ground through the resistance rr. All other strings are taken to carry no current. The currents are steady, and bit-line and pass-gate voltages are fixed. Each conducting string carries the current ii + kk·ΔV_G − gg·V_S, where V_S is the voltage of the source node measured from ground and ΔV_G is a change of the selected word-line voltage. Thus ii is the string current at V_S = 0 and ΔV_G = 0, kk is the derivative of the current with respect to the word-line voltage, and gg is minus its derivative with respect to V_S.

A separate sample current, (vg − vs)²·(vp − vs)·(vb − vs), depends on the voltages of the selected gate (vg), the pass gates (vp), the bit line (vb) and the source (vs), all measured from ground.
-/

open Real

namespace SourceLineBounceOfConductingMemory

/-- For the sample current, minus the derivative with respect to the source voltage equals the sum of the derivatives with respect to the selected-gate, pass-gate and bit-line voltages. -/
theorem source_conductance_eq_sum_for_sample_current (vg vp vb vs : ℝ) :
    -deriv (fun vs ↦ (vg - vs) ^ 2 * (vp - vs) * (vb - vs)) vs = deriv (fun vg ↦ (vg - vs) ^ 2 * (vp - vs) * (vb - vs)) vg + deriv (fun vp ↦ (vg - vs) ^ 2 * (vp - vs) * (vb - vs)) vp + deriv (fun vb ↦ (vg - vs) ^ 2 * (vp - vs) * (vb - vs)) vb := by
  have hder1 : HasDerivAt (fun vs ↦ (vg - vs) ^ 2 * (vp - vs) * (vb - vs)) _ vs :=
    ((((hasDerivAt_id' _).const_sub vg).fun_pow 2).fun_mul ((hasDerivAt_id' _).const_sub vp)).fun_mul ((hasDerivAt_id' _).const_sub vb)
  have hder2 : HasDerivAt (fun vg ↦ (vg - vs) ^ 2 * (vp - vs) * (vb - vs)) _ vg :=
    ((((hasDerivAt_id' _).sub_const vs).fun_pow 2).mul_const (vp - vs)).mul_const (vb - vs)
  have hder3 : HasDerivAt (fun vp ↦ (vg - vs) ^ 2 * (vp - vs) * (vb - vs)) _ vp :=
    (((hasDerivAt_id' _).sub_const vs).const_mul ((vg - vs) ^ 2)).mul_const (vb - vs)
  have hder4 : HasDerivAt (fun vb ↦ (vg - vs) ^ 2 * (vp - vs) * (vb - vs)) _ vb :=
    ((hasDerivAt_id' _).sub_const vs).const_mul ((vg - vs) ^ 2 * (vp - vs))
  rw [hder1.deriv, hder2.deriv, hder3.deriv, hder4.deriv]
  ring

/-- With the word-line voltage unchanged, the source voltage nn·rr·ii/(1 + nn·rr·gg) equals rr times the total current that the conducting strings carry at this source voltage. -/
theorem source_voltage_satisfies_current_balance (nn rr ii gg : ℝ) (hnn : 0 < nn) (hrr : 0 < rr) (hii : 0 < ii) (hgg : 0 < gg) :
    nn * rr * (ii - gg * (nn * rr * ii / (1 + nn * rr * gg))) = nn * rr * ii / (1 + nn * rr * gg) := by
  field_simp
  ring

/-- If the word-line voltage is raised by (gg/kk)·nn·rr·ii, the formula for the source voltage, with ii replaced by ii + kk·ΔV_G, gives nn·rr·ii. This is the voltage across rr when every conducting string carries the current ii. -/
theorem source_voltage_after_word_line_increase (nn rr ii gg kk : ℝ) (hnn : 0 < nn) (hrr : 0 < rr) (hii : 0 < ii) (hgg : 0 < gg)
    (hkk : 0 < kk) :
    nn * rr * (ii + kk * (gg / kk * nn * rr * ii)) / (1 + nn * rr * gg) = nn * rr * ii := by
  field_simp

end SourceLineBounceOfConductingMemory
